import Mathlib

/-!
# Equilibrium decomposition of HfI₄ at a hot filament

Initially pure HfI₄ gas decomposes at a hot filament by HfI₄(g) ⇌ Hf(s) + 4 I(g) and reaches equilibrium at fixed temperature and total pressure P. The gas is ideal and contains only HfI₄ and atomic iodine; the solid is pure hafnium with unit activity. With p° = 1 bar and K the equilibrium constant, k = K^(1/3). The scaled iodine pressure is u = p_I/(p°k), where p_I is the partial pressure of atomic iodine, and the scaled total pressure is wu = P/(p°k). The fraction of the initial HfI₄ that has decomposed is au.

The equilibrium condition u⁴ + u = wu is solved by splitting u⁴ + u − wu into two quadratic factors. Their linear coefficients are s and −s, with s > 0, and their constant terms are bs and cs, respectively. The value of s is chosen so that bs·cs = −wu.
-/

open Real

namespace EquilibriumDecompositionOfHfiAtA

/-- With bs = (s² − 1/s)/2 and cs = (s² + 1/s)/2, the product of the two quadratic factors in the scaled iodine pressure u is u⁴ + u + bs·cs. -/
theorem quadratic_factors_of_iodine_pressure_quartic (u s bs cs : ℝ) (hu : 0 < u) (hs : 0 < s) (ebs : bs = (s ^ 2 - 1 / s) / 2)
    (ecs : cs = (s ^ 2 + 1 / s) / 2) :
    (u ^ 2 + s * u + bs) * (u ^ 2 - s * u + cs) = u ^ 4 + u + bs * cs := by
  subst ecs ebs
  field_simp
  ring

/-- If the decomposed fraction is 1/(1 + 4u³) and the scaled total pressure is u + u⁴, the mass-action expression written in terms of decomposed fraction and total pressure equals the equilibrium constant k³. -/
theorem mass_action_expression_eq_equilibrium_constant (u k au wu : ℝ) (hu : 0 < u) (hk : 0 < k) (hne : (1 - au) * (1 + 3 * au) ^ 3 ≠ 0)
    (eau : au = 1 / (1 + 4 * u ^ 3)) (ewu : wu = u + u ^ 4) :
    256 * au ^ 4 * (k * wu) ^ 3 / ((1 - au) * (1 + 3 * au) ^ 3) = k ^ 3 := by
  subst ewu eau
  field_simp
  ring

end EquilibriumDecompositionOfHfiAtA
